import Mathlib

/-!
# Capillary bending and apparent moduli of resist lines with softened sidewalls

Two parallel resist lines of height Hs and width Ws stand a gap Ss apart. Each is a clamped Euler–Bernoulli cantilever of rigidity Ds per unit length; a uniform pressure ps deflects it at height z by ps·z²(6Hs² − 4Hs·z + z²)/(24Ds). Liquid of surface tension gs fills the gap at zero contact angle, exerting the Laplace pressure 2gs/(Ss − 2x) when each top leans inward by x.

Each sidewall has a bonded, swollen skin of thickness ds, with rs times the core's Young's modulus; both materials are linearly elastic with equal Poisson ratio. The core's share of the width is us = 1 − 2ds/Ws. Relative to the core modulus, the apparent modulus is taken as rs + (1 − rs)us in stretching (width average) and rs + (1 − rs)us³ in bending (average weighted by squared distance from the mid-plane).
-/

open Real

namespace CapillaryBendingAndApparentModuliOf

/-- At the top of the line, z = Hs, the deflection profile under the uniform pressure ps takes the value ps·Hs⁴/(8Ds). -/
theorem tip_deflection_under_uniform_pressure (Hs Ds ps : ℝ) (hHs : 0 < Hs) (hDs : 0 < Ds) (hps : 0 < ps) :
    ps * Hs ^ 2 * (6 * Hs ^ 2 - 4 * Hs * Hs + Hs ^ 2) / (24 * Ds) = ps * Hs ^ 4 / (8 * Ds) := by
  ring

/-- The tip deflection produced by the Laplace pressure 2gs/(Ss − 2x), multiplied by the nonzero top gap Ss − 2x, equals Λ·Ss²/8, where Λ = 2gs·Hs⁴/(Ds·Ss²) is the load parameter. -/
theorem laplace_tip_deflection_times_top_gap (x Hs Ds Ss gs : ℝ) (hx : 0 < x) (hHs : 0 < Hs) (hDs : 0 < Ds) (hSs : 0 < Ss)
    (hgs : 0 < gs) (hne : Ss - 2 * x ≠ 0) :
    2 * gs / (Ss - 2 * x) * Hs ^ 4 / (8 * Ds) * (Ss - 2 * x) = 2 * gs * Hs ^ 4 / (Ds * Ss ^ 2) * Ss ^ 2 / 8 := by
  field_simp

/-- At fixed skin thickness ds and modulus ratio rs, the derivative of the relative bending modulus with respect to the width Ws is 6(1 − rs)·ds·(1 − 2ds/Ws)²/Ws². -/
theorem bending_modulus_derivative_in_width (Ws ds rs : ℝ) (hWs : 0 < Ws) (hds : 0 < ds) (hrs : 0 < rs) :
    deriv (fun Ws ↦ rs + (1 - rs) * (1 - 2 * ds / Ws) ^ 3) Ws = 6 * (1 - rs) * ds * (1 - 2 * ds / Ws) ^ 2 / Ws ^ 2 := by
  have hder : HasDerivAt (fun Ws ↦ rs + (1 - rs) * (1 - 2 * ds / Ws) ^ 3) _ Ws :=
    (((((hasDerivAt_const _ (2 * ds)).fun_div (hasDerivAt_id' _) (by positivity)).const_sub 1).fun_pow 3).const_mul (1 - rs)).const_add rs
  rw [hder.deriv]
  ring

/-- The relative stretching modulus minus the relative bending modulus equals (1 − rs)·us·(1 − us²). -/
theorem stretching_minus_bending_modulus (us rs : ℝ) (hus : 0 < us) (hrs : 0 < rs) :
    rs + (1 - rs) * us - (rs + (1 - rs) * us ^ 3) = (1 - rs) * us * (1 - us ^ 2) := by
  ring

/-- Measured from the core modulus, the loss of modulus in bending divided by the loss in stretching is 1 + us + us², provided the loss in stretching is nonzero. -/
theorem ratio_of_bending_to_stretching_modulus_loss (us rs : ℝ) (hus : 0 < us) (hrs : 0 < rs) (hne : 1 - (rs + (1 - rs) * us) ≠ 0) :
    (1 - (rs + (1 - rs) * us ^ 3)) / (1 - (rs + (1 - rs) * us)) = 1 + us + us ^ 2 := by
  field_simp
  ring

/-- For rs ≠ 1, the relative bending modulus equals rs + (e − rs)³/(1 − rs)², where e = rs + (1 − rs)us is the relative stretching modulus. -/
theorem bending_modulus_from_stretching_modulus (us rs : ℝ) (hus : 0 < us) (hrs : 0 < rs) (hne : (1 - rs) ^ 2 ≠ 0) :
    rs + (rs + (1 - rs) * us - rs) ^ 3 / (1 - rs) ^ 2 = rs + (1 - rs) * us ^ 3 := by
  grind

end CapillaryBendingAndApparentModuliOf
